import Mathlib

/-!
# Output node currents of a double-balanced Gilbert cell mixer

In a double-balanced Gilbert cell, a differential input voltage v is applied as +v/2 and −v/2 to two matched transistors. Each has bias current Ib and transconductance g, and their drain currents are taken to be linear in the input: Ib + g·v/2 and Ib − g·v/2. Each current feeds a switching pair. The symbol mm is the instantaneous value of the switching function, set by the local oscillator and assumed independent of these currents. The first pair sends the fraction (1 + mm)/2 of the first current to output node 1 and the rest, (1 − mm)/2, to node 2. The second pair is cross-connected: it sends the fraction (1 + mm)/2 of the second current to node 2 and the rest to node 1. The theorems are algebraic identities for the sum at each node, stated for positive g, v, Ib and mm.
-/

open Real

namespace OutputNodeCurrentsOfADouble

/-- The fraction (1 + mm)/2 of the first drain current and the fraction (1 − mm)/2 of the second add up to the current Ib + mm·g·v/2 at output node 1. -/
theorem node_one_current_eq_bias_plus_switched_signal (g v Ib mm : ℝ) (hg : 0 < g) (hv : 0 < v) (hIb : 0 < Ib) (hmm : 0 < mm) :
    (1 + mm) / 2 * (Ib + g * v / 2) + (1 - mm) / 2 * (Ib - g * v / 2) = Ib + mm * g * v / 2 := by
  ring

/-- The fraction (1 − mm)/2 of the first drain current and the fraction (1 + mm)/2 of the second add up to the current Ib − mm·g·v/2 at output node 2. -/
theorem node_two_current_eq_bias_minus_switched_signal (g v Ib mm : ℝ) (hg : 0 < g) (hv : 0 < v) (hIb : 0 < Ib) (hmm : 0 < mm) :
    (1 - mm) / 2 * (Ib + g * v / 2) + (1 + mm) / 2 * (Ib - g * v / 2) = Ib - mm * g * v / 2 := by
  ring

end OutputNodeCurrentsOfADouble
